import Mathlib

/-!
# Bulge law of a long rectangular membrane: large load, bending and finite slope

A long elastic film with half-width b, thickness th, residual tensile stress s and transverse modulus m = E/(1 − ν²) (Young's modulus E, Poisson's ratio ν) deflects by d at its centre under uniform pressure p. For small strains and slopes, without bending, p = 2·s·th·d/b² + 4·m·th·d³/(3b⁴). In scaled form, P = z + z³, where z = d/d_c, d_c = b√(3s/(2m)) and P = p·b²/(2·s·th·d_c); q denotes P^(1/3).

With rigidity D = m·th³/12 and clamped edges, the bending parameter is k = (b/th)√(12σ/m), where σ = s + m·ε is the thickness-averaged stress and ε the added strain. The deflection profile is proportional to (1 − ξ²)/2 − (cosh k − cosh kξ)/(k sinh k), with ξ the transverse position divided by b. For small k, p ≈ (24Dd/b⁴)(1 + k²/10) and ε ≈ 64d²/(105b²). Without bending, finite slope corrects the residual-stress term of p by −2·s·th·d³/b⁴. These expressions are taken as given.
-/

open Real

namespace BulgeLawOfALongRectangular

/-- Inserting the large-load approximation z = q − 1/(3q) into z + z³ gives exactly q³ − 1/(27q³), which is the scaled pressure P = q³ less 1/(27P). -/
theorem large_load_approximation_residual (q : ℝ) (hq : 0 < q) :
    q - 1 / (3 * q) + (q - 1 / (3 * q)) ^ 3 = q ^ 3 - 1 / (27 * q ^ 3) := by
  field_simp
  ring

/-- For scaled deflection z > 0, the logarithmic slope (z/P)·dP/dz of the bulge law P = z + z³ equals (1 + 3z²)/(1 + z²). -/
theorem logarithmic_slope_of_bulge_law (z : ℝ) (hz : 0 < z) :
    z * deriv (fun z ↦ z + z ^ 3) z / (z + z ^ 3) = (1 + 3 * z ^ 2) / (1 + z ^ 2) := by
  have hder : HasDerivAt (fun z ↦ z + z ^ 3) _ z :=
    (hasDerivAt_id' _).fun_add ((hasDerivAt_id' _).fun_pow 3)
  rw [hder.deriv]
  field_simp
  ring

/-- The deflection profile with bending stiffness is zero at the edge ξ = 1 for every bending parameter k > 0. -/
theorem clamped_profile_vanishes_at_edge (k : ℝ) (hk : 0 < k) :
    (1 - 1 ^ 2) / 2 - (cosh k - cosh (k * 1)) / (k * sinh k) = 0 := by
  ring

/-- With D = m·th³/12 and k² evaluated at the plate strain 64d²/(105b²), the small-k pressure expression (24Dd/b⁴)(1 + k²/10) equals the plate term 2·m·th³·d/b⁴ times 1 + 6·s·b²/(5·m·th²) + 128d²/(175·th²). -/
theorem plate_pressure_with_stress_and_stretching_corrections (b d m s th : ℝ) (hb : 0 < b) (hd : 0 < d) (hm : 0 < m) (hs : 0 < s) (hth : 0 < th) :
    24 * (m * th ^ 3 / 12) * d / b ^ 4 * (1 + 12 * (b / th) ^ 2 * (s / m + 64 * d ^ 2 / (105 * b ^ 2)) / 10) = 2 * m * th ^ 3 * d / b ^ 4 * (1 + 6 * s * b ^ 2 / (5 * m * th ^ 2) + 128 * d ^ 2 / (175 * th ^ 2)) := by
  field_simp
  ring

/-- The finite-slope correction −2·s·th·d³/b⁴ to the residual-stress term of the pressure, divided by the cubic stretching term 4·m·th·d³/(3b⁴), equals −3s/(2m). -/
theorem finite_slope_residual_stress_term_relative_to_cubic_term (b d m s th : ℝ) (hb : 0 < b) (hd : 0 < d) (hm : 0 < m) (hs : 0 < s) (hth : 0 < th) :
    (-2) * s * th * d ^ 3 / b ^ 4 / (4 * m * th * d ^ 3 / (3 * b ^ 4)) = (-3) * s / (2 * m) := by
  field_simp
  ring

end BulgeLawOfALongRectangular
